import Mathlib

/-!
# Curvature of a piezoelectric unimorph in a four-fibre model

A piezoelectric layer (thickness t1, Young's modulus Y1) lies on a passive layer (t2, Y2), bonded and free of external load. Both are linear elastic. The axial strain at height z above the interface is ep + ka·z, and em is the strain of a free piezoelectric layer. Each layer has two fibres at its Gauss points, each with half its axial stiffness.

Per unit width, Am is the axial stiffness, Bm the stretching-bending coupling and Dm the bending stiffness about the interface. Pm is Y1·Y2·t1·t2.

At the split of largest curvature, the piezoelectric and passive thicknesses are a and b, and the moduli are b² and a² (common factor set to 1). There ep = em·b/(a + b) and ka = 3·em/(2·(a + b)). The thickness d is added to the piezoelectric layer and taken from the passive one.
-/

open Real

namespace CurvatureOfAPiezoelectricUnimorphIn

/-- The derivative of the four-fibre elastic energy (per unit length and width) with respect to the interface strain ep is Am·ep + Bm·ka − Y1·t1·em. -/
theorem deriv_fibre_energy_wrt_interface_strain (t1 t2 Y1 Y2 ep ka em Am Bm : ℝ) (ht1 : 0 < t1) (ht2 : 0 < t2) (hY1 : 0 < Y1)
    (hY2 : 0 < Y2) (hep : 0 < ep) (hka : 0 < ka) (hem : 0 < em)
    (eAm : Am = Y1 * t1 + Y2 * t2) (eBm : Bm = (Y1 * t1 ^ 2 - Y2 * t2 ^ 2) / 2) :
    deriv (fun ep ↦ Y1 * t1 / 4 * ((ep + ka * (t1 / 2 + t1 / (2 * √3)) - em) ^ 2 + (ep + ka * (t1 / 2 - t1 / (2 * √3)) - em) ^ 2) + Y2 * t2 / 4 * ((ep + ka * ((-t2) / 2 + t2 / (2 * √3))) ^ 2 + (ep + ka * ((-t2) / 2 - t2 / (2 * √3))) ^ 2)) ep = Am * ep + Bm * ka - Y1 * t1 * em := by
  subst eBm eAm
  have hder : HasDerivAt (fun ep ↦ Y1 * t1 / 4 * ((ep + ka * (t1 / 2 + t1 / (2 * √3)) - em) ^ 2 + (ep + ka * (t1 / 2 - t1 / (2 * √3)) - em) ^ 2) + Y2 * t2 / 4 * ((ep + ka * ((-t2) / 2 + t2 / (2 * √3))) ^ 2 + (ep + ka * ((-t2) / 2 - t2 / (2 * √3))) ^ 2)) _ ep :=
    ((((((hasDerivAt_id' _).add_const (ka * (t1 / 2 + t1 / (2 * √3)))).sub_const em).fun_pow 2).fun_add ((((hasDerivAt_id' _).add_const (ka * (t1 / 2 - t1 / (2 * √3)))).sub_const em).fun_pow 2)).const_mul (Y1 * t1 / 4)).fun_add (((((hasDerivAt_id' _).add_const (ka * ((-t2) / 2 + t2 / (2 * √3)))).fun_pow 2).fun_add (((hasDerivAt_id' _).add_const (ka * ((-t2) / 2 - t2 / (2 * √3)))).fun_pow 2)).const_mul (Y2 * t2 / 4))
  rw [hder.deriv]
  ring

/-- The determinant Am·Dm − Bm² of the stiffness matrix equals one third of Bm² + Pm·h², where h = t1 + t2 is the total thickness. -/
theorem stiffness_determinant_eq_sum_of_squares (t1 t2 Y1 Y2 Am Bm Dm Pm : ℝ) (ht1 : 0 < t1) (ht2 : 0 < t2) (hY1 : 0 < Y1) (hY2 : 0 < Y2)
    (eAm : Am = Y1 * t1 + Y2 * t2) (eBm : Bm = (Y1 * t1 ^ 2 - Y2 * t2 ^ 2) / 2)
    (eDm : Dm = (Y1 * t1 ^ 3 + Y2 * t2 ^ 3) / 3) (ePm : Pm = Y1 * Y2 * t1 * t2) :
    Am * Dm - Bm ^ 2 = (Bm ^ 2 + Pm * (t1 + t2) ^ 2) / 3 := by
  subst ePm eDm eBm eAm
  ring

/-- At the optimum split, the upper piezoelectric fibre carries the force per unit width (√3 − 1)·a²b²·em/(8(a + b)). -/
theorem upper_piezo_fibre_force_at_optimum (em a b : ℝ) (hem : 0 < em) (ha : 0 < a) (hb : 0 < b) :
    b ^ 2 * a / 2 * em * (b / (a + b) + 3 * (a / 2 + a / (2 * √3)) / (2 * (a + b)) - 1) = b ^ 2 * a ^ 2 * em / (8 * (a + b)) * (√3 - 1) := by
  grind

/-- At the optimum split, the lower piezoelectric fibre carries the force per unit width −(√3 + 1)·a²b²·em/(8(a + b)). -/
theorem lower_piezo_fibre_force_at_optimum (em a b : ℝ) (hem : 0 < em) (ha : 0 < a) (hb : 0 < b) :
    b ^ 2 * a / 2 * em * (b / (a + b) + 3 * (a / 2 - a / (2 * √3)) / (2 * (a + b)) - 1) = (-b ^ 2) * a ^ 2 * em / (8 * (a + b)) * (√3 + 1) := by
  grind

/-- At the optimum split, the upper passive fibre carries the force per unit width (√3 + 1)·a²b²·em/(8(a + b)). -/
theorem upper_passive_fibre_force_at_optimum (em a b : ℝ) (hem : 0 < em) (ha : 0 < a) (hb : 0 < b) :
    a ^ 2 * b / 2 * em * (b / (a + b) + 3 * ((-b) / 2 + b / (2 * √3)) / (2 * (a + b))) = b ^ 2 * a ^ 2 * em / (8 * (a + b)) * (√3 + 1) := by
  grind

/-- At the optimum split, the lower passive fibre carries the force per unit width −(√3 − 1)·a²b²·em/(8(a + b)). -/
theorem lower_passive_fibre_force_at_optimum (em a b : ℝ) (hem : 0 < em) (ha : 0 < a) (hb : 0 < b) :
    a ^ 2 * b / 2 * em * (b / (a + b) + 3 * ((-b) / 2 - b / (2 * √3)) / (2 * (a + b))) = (-b ^ 2) * a ^ 2 * em / (8 * (a + b)) * (√3 - 1) := by
  grind

/-- At fixed total thickness, the derivative of the curvature relative to its optimum value, with respect to the thickness shift d, is zero at d = 0. -/
theorem deriv_relative_curvature_at_optimum_eq_zero (a b : ℝ) (ha : 0 < a) (hb : 0 < b)
    (hne : 1 + (b ^ 2 * (a + 0) ^ 2 - a ^ 2 * (b - 0) ^ 2) ^ 2 / (4 * a ^ 2 * b ^ 2 * (a + 0) * (b - 0) * (a + b) ^ 2) ≠ 0)
    (hne1 : 4 * a ^ 2 * b ^ 2 * (a + 0) * (b - 0) * (a + b) ^ 2 ≠ 0) :
    deriv (fun d ↦ 1 / (1 + (b ^ 2 * (a + d) ^ 2 - a ^ 2 * (b - d) ^ 2) ^ 2 / (4 * a ^ 2 * b ^ 2 * (a + d) * (b - d) * (a + b) ^ 2))) 0 = 0 := by
  have hder : HasDerivAt (fun d ↦ 1 / (1 + (b ^ 2 * (a + d) ^ 2 - a ^ 2 * (b - d) ^ 2) ^ 2 / (4 * a ^ 2 * b ^ 2 * (a + d) * (b - d) * (a + b) ^ 2))) _ 0 :=
    (hasDerivAt_const _ 1).fun_div ((((((((hasDerivAt_id' _).const_add a).fun_pow 2).const_mul (b ^ 2)).fun_sub ((((hasDerivAt_id' _).const_sub b).fun_pow 2).const_mul (a ^ 2))).fun_pow 2).fun_div (((((hasDerivAt_id' _).const_add a).const_mul (4 * a ^ 2 * b ^ 2)).fun_mul ((hasDerivAt_id' _).const_sub b)).mul_const ((a + b) ^ 2)) (by positivity)).const_add 1) (by positivity)
  rw [hder.deriv]
  ring

end CurvatureOfAPiezoelectricUnimorphIn
